import Mathlib

/-!
# Sensitivity of an inferred junction current law to two power readings

A square array has n rows and n columns of identical junctions, with the junction at the addressed crossing missing. The lines have no resistance, and the addressed row is at voltage V, the addressed column at 0. The net power delivered by the line drivers is x when all other lines are at V/2 (half-voltage biasing), and y when the other rows are at V/3 and the other columns at 2V/3 (third-voltage biasing).

The junction current is odd in the voltage v and follows the power law I(v) = I_V (v/V)^p for v > 0. The two powers then give the exponent p = log((n + 1) x / (3 y)) / log(3/2) and the current scale log I_V = log x + p log 2 − log((n − 1) V), where log is the natural logarithm. The last term, constant at fixed n and V, is left out of the expression that is differentiated.
-/

open Real

namespace SensitivityOfAnInferredJunctionCurrent

/-- The derivative of the inferred exponent p with respect to log x, the logarithm of the half-voltage power, is 1 / log(3/2) at fixed y and n. -/
theorem exponent_sensitivity_to_half_voltage_power (x y n : ℝ) (hx : 0 < x) (hy : 0 < y) (hn : 0 < n) (hne : log (3 / 2) ≠ 0) :
    x * deriv (fun x ↦ log ((n + 1) * x / (3 * y)) / log (3 / 2)) x = 1 / log (3 / 2) := by
  have hder : HasDerivAt (fun x ↦ log ((n + 1) * x / (3 * y)) / log (3 / 2)) _ x :=
    ((((hasDerivAt_id' _).const_mul (n + 1)).div_const (3 * y)).log (by positivity)).div_const (log (3 / 2))
  rw [hder.deriv]
  field_simp

/-- The derivative of the inferred exponent p with respect to log y, the logarithm of the third-voltage power, is −1 / log(3/2) at fixed x and n. -/
theorem exponent_sensitivity_to_third_voltage_power (x y n : ℝ) (hx : 0 < x) (hy : 0 < y) (hn : 0 < n) (hne : log (3 / 2) ≠ 0) :
    y * deriv (fun y ↦ log ((n + 1) * x / (3 * y)) / log (3 / 2)) y = (-1) / log (3 / 2) := by
  have hder : HasDerivAt (fun y ↦ log ((n + 1) * x / (3 * y)) / log (3 / 2)) _ y :=
    (((hasDerivAt_const _ ((n + 1) * x)).fun_div ((hasDerivAt_id' _).const_mul 3) (by positivity)).log (by positivity)).div_const (log (3 / 2))
  rw [hder.deriv]
  field_simp
  ring

/-- The derivative of log I_V, the logarithm of the inferred current scale, with respect to log y is −log 2 / log(3/2) at fixed x, n and V. -/
theorem log_current_scale_sensitivity_to_third_voltage_power (x y n : ℝ) (hx : 0 < x) (hy : 0 < y) (hn : 0 < n) (hne : log (3 / 2) ≠ 0) :
    y * deriv (fun y ↦ log x + log 2 * log ((n + 1) * x / (3 * y)) / log (3 / 2)) y = (-log 2) / log (3 / 2) := by
  have hder : HasDerivAt (fun y ↦ log x + log 2 * log ((n + 1) * x / (3 * y)) / log (3 / 2)) _ y :=
    (((((hasDerivAt_const _ ((n + 1) * x)).fun_div ((hasDerivAt_id' _).const_mul 3) (by positivity)).log (by positivity)).const_mul (log 2)).div_const (log (3 / 2))).const_add (log x)
  rw [hder.deriv]
  field_simp
  ring

end SensitivityOfAnInferredJunctionCurrent
